import Mathlib

/-!
# Critical radius of an oxide precipitate in silicon

A spherical oxide precipitate in silicon grows by taking up dissolved oxygen, absorbing b vacancies and emitting g self-interstitials per oxygen atom. Its driving energy per oxygen atom is kT ln S − vw, with S = (C_O/C_O*)(C_V/C_V*)ᵇ(C_I*/C_I)ᵍ, where C denotes concentrations and C* their reference equilibrium values. The critical radius is taken as given: 2sv/(kT ln S − vw).

In the theorems, ss is the interface energy per area s, vv the precipitate volume per oxygen atom v, and ww the strain energy per precipitate volume w. The critical radius is rs in the first two theorems and rl in the third. In the first two, ee is the chemical energy kT ln S; in the third, ee is ln S alone and tt is the thermal energy kT.
-/

open Real

namespace CriticalRadiusOfAnOxidePrecipitate

/-- At the critical radius, the work of formation, made up of the volume term and the interface energy, equals 16πs³v²/(3(kT ln S − vw)²). -/
theorem formation_work_at_critical_radius (ss vv ww ee rs : ℝ) (hss : 0 < ss) (hvv : 0 < vv) (hww : 0 < ww) (hee : 0 < ee)
    (hne : ee - vv * ww ≠ 0) (hne1 : 3 * (ee - vv * ww) ^ 2 ≠ 0)
    (ers : rs = 2 * ss * vv / (ee - vv * ww)) :
    (-4) * π * rs ^ 3 / (3 * vv) * (ee - vv * ww) + 4 * π * rs ^ 2 * ss = 16 * π * ss ^ 3 * vv ^ 2 / (3 * (ee - vv * ww) ^ 2) := by
  subst ers
  field_simp
  ring

/-- The reciprocal of the critical radius is its strain-free value, kT ln S/(2sv), minus the strain term w/(2s). -/
theorem reciprocal_critical_radius_eq_strain_free_sub_strain (ss vv ww ee rs : ℝ) (hss : 0 < ss) (hvv : 0 < vv) (hww : 0 < ww) (hee : 0 < ee)
    (hne : ee - vv * ww ≠ 0) (hne1 : rs ≠ 0) (ers : rs = 2 * ss * vv / (ee - vv * ww)) :
    1 / rs = ee / (2 * ss * vv) - ww / (2 * ss) := by
  subst ers
  field_simp

/-- The derivative of the critical radius with respect to ln S, at fixed kT, s, v and w, is −kT/(2sv) times the square of the critical radius. -/
theorem deriv_critical_radius_wrt_log_supersaturation (ss vv ww ee tt rl : ℝ) (hss : 0 < ss) (hvv : 0 < vv) (hww : 0 < ww) (hee : 0 < ee)
    (htt : 0 < tt) (hne : tt * ee - vv * ww ≠ 0)
    (erl : rl = 2 * ss * vv / (tt * ee - vv * ww)) :
    deriv (fun ee ↦ 2 * ss * vv / (tt * ee - vv * ww)) ee = (-tt) * rl ^ 2 / (2 * ss * vv) := by
  subst erl
  have hder : HasDerivAt (fun ee ↦ 2 * ss * vv / (tt * ee - vv * ww)) _ ee :=
    (hasDerivAt_const _ (2 * ss * vv)).fun_div (((hasDerivAt_id' _).const_mul tt).sub_const (vv * ww)) hne
  rw [hder.deriv]
  field_simp
  ring

end CriticalRadiusOfAnOxidePrecipitate
